import Mathlib

/-!
# Factorisation of energy denominators in the linked-diagram theorem

In Rayleigh–Schrödinger perturbation theory for electrons, H₀ is a one-body operator and the reference determinant has a positive gap between occupied and empty orbitals. A diagram is an ordered sequence of vertices. The level just above a vertex, when crossed by lines, has as its denominator minus the excitation energy of those particle and hole lines.

Take two diagrams A and B with no line between them. The positive numbers a1 and a2 are the excitation energies (the negatives of the denominators) at levels 1 and 2 of A; b1 and b2 are those of B. An interleaving merges the two vertex sequences, keeping the order within each, and is written from the bottom up, as in ABAB. Since H₀ is one-body, the excitation energies of A and B add at each level. An interleaving's weight is the product of the reciprocal excitation energies of its nonempty levels.
-/

open Real

namespace FactorisationOfEnergyDenominatorsInThe

/-- For one vertex of A and one of B, the weights of the interleavings AB and BA add up to 1/(a1·b1), the product of the separate weights. -/
theorem interleaving_weights_factorise_one_vertex_each (a1 b1 : ℝ) (ha1 : 0 < a1) (hb1 : 0 < b1) :
    1 / (a1 * (a1 + b1)) + 1 / (b1 * (a1 + b1)) = 1 / (a1 * b1) := by
  field_simp
  ring

/-- For two vertices of A and two of B, the weights of the six interleavings, which share the top-level excitation energy a2 + b2, add up to 1/(a1·a2·b1·b2), the product of the separate weights. -/
theorem interleaving_weights_factorise_two_vertices_each (a1 a2 b1 b2 : ℝ) (ha1 : 0 < a1) (ha2 : 0 < a2) (hb1 : 0 < b1) (hb2 : 0 < b2) :
    (1 / (a1 * a2 * (a2 + b1)) + 1 / (a1 * (a1 + b1) * (a2 + b1)) + 1 / (a1 * (a1 + b1) * (a1 + b2)) + 1 / (b1 * (a1 + b1) * (a2 + b1)) + 1 / (b1 * (a1 + b1) * (a1 + b2)) + 1 / (b1 * b2 * (a1 + b2))) / (a2 + b2) = 1 / (a1 * a2 * b1 * b2) := by
  field_simp
  ring

/-- For two closed second-order diagrams, with A containing the lowest vertex, the weights of ABBA and ABAB, the interleavings with no empty intermediate level, add up to 1/(a1²·b1). -/
theorem unlinked_fourth_order_weight_sum (a1 b1 : ℝ) (ha1 : 0 < a1) (hb1 : 0 < b1) :
    1 / (a1 * (a1 + b1) * a1) + 1 / (a1 * (a1 + b1) * b1) = 1 / (a1 ^ 2 * b1) := by
  field_simp
  ring

end FactorisationOfEnergyDenominatorsInThe
